import Mathlib

/-!
# Standard potential and activity coefficients from the voltages of a hydrogen–silver chloride cell

The cell Pt | H₂ | HCl | AgCl | Ag has no liquid junction and contains HCl in a methanol–water mixture of fixed composition. Ecell is its reversible voltage, silver minus platinum, referred to standard hydrogen pressure, and Es is the standard potential in this solvent. The molality m, divided by 1 mol/kg, enters through its square root s = √m. The factor g is 2RT/F.

The mean activity coefficient γ± is assumed to follow the extended Debye–Hückel form ln γ± = −A1·s/(1 + q·s) + b1·s². Here A1 is the Debye–Hückel coefficient for the natural logarithm, q·s is the closest distance of approach of the ion centres divided by the Debye length, and b1 is the constant coefficient of the term linear in m. In the first theorem, f stands for Es + g·A1·s/(1 + q·s) − g·b1·s².
-/

open Real

namespace StandardPotentialAndActivityCoefficientsFrom

/-- Adding g·ln m to the cell voltage gives the standard potential plus the Debye–Hückel term g·A1·√m/(1 + q·√m) minus the linear term g·b1·m. -/
theorem voltage_plus_log_molality_term (s Es g A1 q b1 Ecell f : ℝ) (hs : 0 < s) (hEs : 0 < Es) (hg : 0 < g) (hA1 : 0 < A1)
    (hq : 0 < q) (hb1 : 0 < b1)
    (eEcell : Ecell = Es - g * (log (s ^ 2) - A1 * s / (1 + q * s) + b1 * s ^ 2))
    (ef : f = Es + g * A1 * s / (1 + q * s) - g * b1 * s ^ 2) :
    Ecell + g * log (s ^ 2) = f := by
  subst ef eEcell
  ring

/-- Adding g·(ln m − A1·√m/(1 + q·√m)) to the cell voltage gives a function linear in the molality m, with the standard potential as intercept and −g·b1 as slope. -/
theorem extrapolation_function_linear_in_molality (s Es g A1 q b1 Ecell : ℝ) (hs : 0 < s) (hEs : 0 < Es) (hg : 0 < g) (hA1 : 0 < A1)
    (hq : 0 < q) (hb1 : 0 < b1)
    (eEcell : Ecell = Es - g * (log (s ^ 2) - A1 * s / (1 + q * s) + b1 * s ^ 2)) :
    Ecell + g * (log (s ^ 2) - A1 * s / (1 + q * s)) = Es - g * b1 * s ^ 2 := by
  subst eEcell
  ring

end StandardPotentialAndActivityCoefficientsFrom
